import Mathlib

/-!
# Steady states of bromine atoms in a chamber with a passivating wall coat

Br atoms of density n are created at the constant rate Gs in a pumped chamber with a fraction y of its wall coated. The total loss rate constant (wall plus pump) is P when fully coated and rP when bare, so k = rP(1−y) + Py. The assumed rate laws are dn/dt = Gs − kn and dy/dt = an²(1−y) − by, with coat growth coefficient a and removal rate constant b.

The scaled density is x = n/n₀, with n₀ = √(b/a), and the scaled source is gs = Gs/(Pn₀). A steady state has y = x²/(1+x²) and gs = (k/P)x. With linear growth √(ab)·n(1−y) instead, the steady coverage is x/(1+x).

For growth aₘ·n^mo·(1−y) of order mo, put u = aₘ·n^mo/b. The steady coverage is then u/(1+u), and the loop gain −d(ln k)/d(ln n) is mo(r−1)u/((1+u)(r+u)).
-/

open Real

namespace SteadyStatesOfBromineAtomsIn

/-- At the steady coverage y = x²/(1+x²) of quadratic growth, the scaled atom loss rate (r(1−y) + y)x equals x(r+x²)/(1+x²). -/
theorem scaled_loss_at_steady_coverage (x r : ℝ) (hx : 0 < x) (hr : 0 < r) :
    (r * (1 - x ^ 2 / (1 + x ^ 2)) + x ^ 2 / (1 + x ^ 2)) * x = x * (r + x ^ 2) / (1 + x ^ 2) := by
  field_simp
  ring

/-- The scaled loss rate x(r+x²)/(1+x²) minus the scaled source gs, multiplied by 1+x², equals the cubic x³ − gs·x² + rx − gs. -/
theorem scaled_atom_balance_as_cubic (x r gs : ℝ) (hx : 0 < x) (hr : 0 < r) (hgs : 0 < gs) :
    (x * (r + x ^ 2) / (1 + x ^ 2) - gs) * (1 + x ^ 2) = x ^ 3 - gs * x ^ 2 + r * x - gs := by
  field_simp
  ring

/-- The discriminant (r−3)² − 4r factors as (r−1)(r−9). It belongs to x⁴ − (r−3)x² + r, the numerator of the slope of the scaled loss rate x(r+x²)/(1+x²), read as a quadratic in x². -/
theorem slope_numerator_discriminant_factors (r : ℝ) (hr : 0 < r) :
    (r - 3) ^ 2 - 4 * r = (r - 1) * (r - 9) := by
  ring

/-- For quadratic growth, the divergence ∂(dn/dt)/∂n + ∂(dy/dt)/∂y of the flow in the (n, y) plane equals −k − an² − b, where k = rP(1−y) + Py. -/
theorem divergence_of_density_coverage_flow (r n y a b P Gs : ℝ) (hr : 0 < r) (hn : 0 < n) (hy : 0 < y) (ha : 0 < a) (hb : 0 < b)
    (hP : 0 < P) (hGs : 0 < Gs) :
    deriv (fun n ↦ Gs - (r * P * (1 - y) + P * y) * n) n + deriv (fun y ↦ a * n ^ 2 * (1 - y) - b * y) y = (-(r * P * (1 - y) + P * y)) - a * n ^ 2 - b := by
  have hder1 : HasDerivAt (fun n ↦ Gs - (r * P * (1 - y) + P * y) * n) _ n :=
    ((hasDerivAt_id' _).const_mul (r * P * (1 - y) + P * y)).const_sub Gs
  have hder2 : HasDerivAt (fun y ↦ a * n ^ 2 * (1 - y) - b * y) _ y :=
    (((hasDerivAt_id' _).const_sub 1).const_mul (a * n ^ 2)).fun_sub ((hasDerivAt_id' _).const_mul b)
  rw [hder1.deriv, hder2.deriv]
  ring

/-- For linear growth, the scaled loss rate at steady coverage, x(r+x)/(1+x), has the derivative (x² + 2x + r)/(1+x)² with respect to x. -/
theorem slope_of_scaled_loss_for_linear_growth (x r : ℝ) (hx : 0 < x) (hr : 0 < r) :
    deriv (fun x ↦ x * (r + x) / (1 + x)) x = (x ^ 2 + 2 * x + r) / (1 + x) ^ 2 := by
  have hder : HasDerivAt (fun x ↦ x * (r + x) / (1 + x)) _ x :=
    ((hasDerivAt_id' _).fun_mul ((hasDerivAt_id' _).const_add r)).fun_div ((hasDerivAt_id' _).const_add 1) (by positivity)
  rw [hder.deriv]
  ring

/-- The expression (1+u)(r+u)/u, by which mo(r−1) is divided in the loop gain, equals (1+√r)² + (u−√r)²/u. -/
theorem loop_gain_denominator_completed_square (r u : ℝ) (hr : 0 < r) (hu : 0 < u) :
    (1 + u) * (r + u) / u = (1 + √r) ^ 2 + (u - √r) ^ 2 / u := by
  grind

/-- At u = √r, the loop gain mo(r−1)u/((1+u)(r+u)) equals mo(√r−1)/(√r+1). -/
theorem loop_gain_at_u_eq_sqrt_r (r mo : ℝ) (hr : 0 < r) (hmo : 0 < mo) :
    mo * (r - 1) * √r / ((1 + √r) * (r + √r)) = mo * (√r - 1) / (√r + 1) := by
  grind

end SteadyStatesOfBromineAtomsIn
